import Mathlib

/-!
# Algebraic identities for the unity-gain points of a matched subthreshold inverter

A matched inverter with supply V_DD obeys exponential subthreshold current laws and carries no load current. In the theorems, b = V_DD/(2v_t) > 0 is half the supply in units of the thermal voltage v_t = k_BT/q, and m > 0 is the slope factor of both transistors. The output voltage is V_DD/2 + v_t·y, so the rails lie at y = ±b.

Two consequences of this model are taken as given. The gain is −1 where cosh y = C, with C = (exp(b) + (1+m)·exp(−b))/(m+2). At such a point, the two transistors' output conductances, in units of I/v_t with I their common current, have sum 2/m and product (m+2)/(m·(exp(2b)−1)).

The theorems are algebraic identities used to decide whether two distinct unity-gain points exist and lie between the rails.
-/

open Real

namespace AlgebraicIdentitiesForTheUnityGain

/-- For positive b and m, the value C that cosh y must take at unity gain satisfies C − 1 = exp(−b)·(exp(b) − 1)·(exp(b) − 1 − m)/(m + 2). -/
theorem unity_gain_cosh_value_sub_one_factorization (b m : ℝ) (hb : 0 < b) (hm : 0 < m) :
    (exp b + (1 + m) * exp (-b)) / (m + 2) - 1 = exp (-b) * (exp b - 1) * (exp b - 1 - m) / (m + 2) := by
  simp only [Real.exp_add, Real.exp_sub, Real.exp_neg]
  field_simp
  ring

/-- For positive b and m, the value of cosh y at the rails minus the value required at unity gain is cosh b − C = m·sinh b/(m + 2). -/
theorem cosh_at_rail_sub_unity_gain_cosh_value (b m : ℝ) (hb : 0 < b) (hm : 0 < m) :
    cosh b - (exp b + (1 + m) * exp (-b)) / (m + 2) = m * sinh b / (m + 2) := by
  simp only [Real.sinh_eq, Real.cosh_eq, Real.tanh_eq_sinh_div_cosh]
  field_simp
  ring

/-- For positive b and m and nonzero denominators, the discriminant (2/m)² − 4(m + 2)/(m·(exp(2b) − 1)) of the quadratic for the two scaled output conductances at unity gain equals 4(exp(2b) − (1 + m)²)/(m²·(exp(2b) − 1)). -/
theorem output_conductance_discriminant_eq (b m : ℝ) (hb : 0 < b) (hm : 0 < m) (hne : m * (exp (2 * b) - 1) ≠ 0)
    (hne1 : m ^ 2 * (exp (2 * b) - 1) ≠ 0) :
    (2 / m) ^ 2 - 4 * (m + 2) / (m * (exp (2 * b) - 1)) = 4 * (exp (2 * b) - (1 + m) ^ 2) / (m ^ 2 * (exp (2 * b) - 1)) := by
  grind

end AlgebraicIdentitiesForTheUnityGain
